import Mathlib

/-!
# Electrostriction and the pressure slope of the inverse susceptibility

A cubic crystal has polarisation P along z (dipole moment per stress-free volume) and normal strains x₁, x₂, x₃. Its energy density contains the elastic part ½·c1·(x₁² + x₂² + x₃²) + c2·(x₁x₂ + x₂x₃ + x₃x₁) and the coupling −P²·[g1·x₃ + g2·(x₁ + x₂)]. At zero stress the strain is q11s·P² along z and q12s·P² along x and y.

Under hydrostatic pressure w, the inverse susceptibility of the unpolarised state is e0 + 2·q0·w, where e0 is its value at zero pressure and q0 = q11s + 2·q12s. The bulk modulus is bm = (c1 + 2·c2)/3, and the ratio of actual to stress-free volume is taken to first order as 1 − w/bm. The constants c1, c2, g1, g2, q0, e0 and bm are assumed positive, with c1 ≠ c2.
-/

open Real

namespace ElectrostrictionAndThePressureSlopeOf

/-- The volume strain per squared polarisation at zero stress, q11s + 2·q12s, equals (g1 + 2·g2)/(c1 + 2·c2). -/
theorem volume_electrostriction_eq_coupling_div_stiffness (c1 c2 g1 g2 q11s q12s : ℝ) (hc1 : 0 < c1) (hc2 : 0 < c2) (hg1 : 0 < g1) (hg2 : 0 < g2)
    (hne : (c1 - c2) * (c1 + 2 * c2) ≠ 0)
    (eq11s : q11s = (g1 * (c1 + c2) - 2 * g2 * c2) / ((c1 - c2) * (c1 + 2 * c2)))
    (eq12s : q12s = (g2 * c1 - g1 * c2) / ((c1 - c2) * (c1 + 2 * c2))) :
    q11s + 2 * q12s = (g1 + 2 * g2) / (c1 + 2 * c2) := by
  subst eq12s eq11s
  grind

/-- The inverse susceptibility referred to the actual volume, (e0 + 2·q0·w)·(1 − w/bm), has the pressure derivative 2·q0 − e0/bm at w = 0. -/
theorem deriv_inverse_susceptibility_per_actual_volume_at_zero_pressure (q0 e0 bm : ℝ) (hq0 : 0 < q0) (he0 : 0 < e0) (hbm : 0 < bm) :
    deriv (fun w ↦ (e0 + 2 * q0 * w) * (1 - w / bm)) 0 = 2 * q0 - e0 / bm := by
  have hder : HasDerivAt (fun w ↦ (e0 + 2 * q0 * w) * (1 - w / bm)) _ 0 :=
    (((hasDerivAt_id' _).const_mul (2 * q0)).const_add e0).fun_mul (((hasDerivAt_id' _).div_const bm).const_sub 1)
  rw [hder.deriv]
  ring

end ElectrostrictionAndThePressureSlopeOf
